import Mathlib

/-!
# Donor ionisation with valley-orbit splitting

A donor in a model of bulk silicon with six equivalent valleys exchanges electrons with the band in thermal equilibrium. It is either ionised or binds one electron, in an A1 (one orbital state), T2 (three) or E (two) level, each orbital state with two spin states of equal energy.

T is the temperature, k the Boltzmann constant, EF the electron chemical potential and ED the energy of the A1 level, measured from the ionised donor. Then y = (EF − ED)/kT, here positive, and gg is the effective degeneracy g of the neutral donor, held fixed when y varies. The heights of T2 and E above A1 are a and b; t = kT and s = 1/kT. The Hamiltonian couples opposite valleys by −u and valleys on different axes by −w, which gives a = 2u + 4w and b = 6w.
-/

open Real

namespace DonorIonisationWithValleyOrbitSplitting

/-- One minus the derivative with respect to y of the logarithm of the donor's sum of weights, 1 + gg exp(y), equals the ionised fraction 1/(1 + gg exp(y)). -/
theorem ionised_fraction_eq_one_sub_deriv_log_weight_sum (y gg : ℝ) (hy : 0 < y) (hgg : 0 < gg) :
    1 - deriv (fun y ↦ log (1 + gg * exp y)) y = 1 / (1 + gg * exp y) := by
  have hder : HasDerivAt (fun y ↦ log (1 + gg * exp y)) _ y :=
    (((hasDerivAt_id' _).exp.const_mul gg).const_add 1).log (by positivity)
  rw [hder.deriv]
  field_simp
  ring

/-- The derivative of the effective degeneracy 2[1 + 3 exp(−a/t) + 2 exp(−b/t)] with respect to the thermal energy t is (2/t²)[3a exp(−a/t) + 2b exp(−b/t)]. -/
theorem deriv_effective_degeneracy_wrt_thermal_energy (t a b : ℝ) (ht : 0 < t) (ha : 0 < a) (hb : 0 < b) :
    deriv (fun t ↦ 2 * (1 + 3 * exp ((-a) / t) + 2 * exp ((-b) / t))) t = 2 / t ^ 2 * (3 * a * exp ((-a) / t) + 2 * b * exp ((-b) / t)) := by
  have hder : HasDerivAt (fun t ↦ 2 * (1 + 3 * exp ((-a) / t) + 2 * exp ((-b) / t))) _ t :=
    (((((hasDerivAt_const _ (-a)).fun_div (hasDerivAt_id' _) (by positivity)).exp.const_mul 3).const_add 1).fun_add (((hasDerivAt_const _ (-b)).fun_div (hasDerivAt_id' _) (by positivity)).exp.const_mul 2)).const_mul 2
  rw [hder.deriv]
  ring

/-- The derivative of the logarithm of the effective degeneracy with respect to the inverse thermal energy s, taken at s = 0, is −(3a + 2b)/6. -/
theorem deriv_log_effective_degeneracy_at_zero_inverse_thermal_energy (a b : ℝ) (ha : 0 < a) (hb : 0 < b) :
    deriv (fun s ↦ log (2 * (1 + 3 * exp ((-a) * s) + 2 * exp ((-b) * s)))) 0 = (-(3 * a + 2 * b)) / 6 := by
  have hder : HasDerivAt (fun s ↦ log (2 * (1 + 3 * exp ((-a) * s) + 2 * exp ((-b) * s)))) _ 0 :=
    ((((((hasDerivAt_id' _).const_mul (-a)).exp.const_mul 3).const_add 1).fun_add (((hasDerivAt_id' _).const_mul (-b)).exp.const_mul 2)).const_mul 2).log (by positivity)
  rw [hder.deriv]
  simp
  ring

end DonorIonisationWithValleyOrbitSplitting
